import Mathlib

/-!
# Residual map for the polynomial refinement of an inverse factor of an overlap matrix

Let S be a real symmetric positive definite overlap matrix. An inverse factor Z satisfies ZᵀSZ = I, and a trial Z has the symmetric residual d = I − ZᵀSZ. One refinement step, in exact arithmetic, replaces Z by Z·p(d), where p is the binomial series of (1 − x)^(−1/2) cut after the power m. Its first coefficients are b₀ = 1, b₁ = 1/2, b₂ = 3/8, b₃ = 5/16 and b₄ = 35/128. The step turns each eigenvalue x of d into f(x) = 1 − (1 − x)·p(x)². The theorems are the scalar polynomial identities that expand f for m = 1, 2 and 4. In them x is a real number standing for an eigenvalue of d and is assumed positive; p4 is the value p(x) for m = 4.
-/

open Real

namespace ResidualMapForThePolynomialRefinement

/-- For the step with p(x) = 1 + x/2 and a residual eigenvalue x > 0, the new eigenvalue 1 − (1 − x)·p(x)² equals 3x²/4 + x³/4. -/
theorem residual_map_expansion_degree_one_step (x : ℝ) (hx : 0 < x) :
    1 - (1 - x) * (1 + x / 2) ^ 2 = 3 * x ^ 2 / 4 + x ^ 3 / 4 := by
  ring

/-- For the step with p(x) = 1 + x/2 + 3x²/8 and a residual eigenvalue x > 0, the new eigenvalue 1 − (1 − x)·p(x)² equals 5x³/8 + 15x⁴/64 + 9x⁵/64. -/
theorem residual_map_expansion_degree_two_step (x : ℝ) (hx : 0 < x) :
    1 - (1 - x) * (1 + x / 2 + 3 * x ^ 2 / 8) ^ 2 = 5 * x ^ 3 / 8 + 15 * x ^ 4 / 64 + 9 * x ^ 5 / 64 := by
  ring

/-- For the step with the series cut after x⁴ and a residual eigenvalue x > 0, the new eigenvalue 1 − (1 − x)·p4² equals 9·b₄ times the sum of bₖ·x^(5+k)/(5 + k) over k = 0, …, 4. -/
theorem residual_map_expansion_degree_four_step (x p4 : ℝ) (hx : 0 < x)
    (ep4 : p4 = 1 + x / 2 + 3 * x ^ 2 / 8 + 5 * x ^ 3 / 16 + 35 * x ^ 4 / 128) :
    1 - (1 - x) * p4 ^ 2 = 9 * (35 / 128) * (x ^ 5 / 5 + x ^ 6 / 12 + 3 * x ^ 7 / 56 + 5 * x ^ 8 / 128 + 35 * x ^ 9 / 1152) := by
  subst ep4
  ring

end ResidualMapForThePolynomialRefinement
